import Mathlib

/-!
# Subthreshold swing of a floating-body transistor with impact ionisation

In an n-channel transistor on insulator, a depleted silicon film with uniform doping lies between the gate oxide and a sheet of holes, the floating body. Channel electrons are left out of the electrostatics. VG is the gate voltage minus the flat-band voltage, pb the potential of the hole sheet, Cox the oxide capacitance per area, ts the film thickness, es the film permittivity, and Q the magnitude of the acceptor charge per volume.

The channel current I grows as exp(surface potential/vt), with vt the thermal voltage. Impact ionisation feeds the body a hole current μI with constant μ, which leaves through the body–source junction of saturation current I_s and ideality factor mm. The feedback strength is jj = μI/I_s, and nn = 1 + es/(ts·Cox) is the slope factor at fixed body potential.
-/

open Real

namespace SubthresholdSwingOfAFloatingBody

/-- At fixed hole-sheet potential, the derivative of the front surface potential with respect to the gate voltage is 1/n, where n = 1 + es/(ts·Cox) is the slope factor. -/
theorem deriv_surface_potential_wrt_gate_voltage (VG pb Cox ts es Q : ℝ) (hVG : 0 < VG) (hpb : 0 < pb) (hCox : 0 < Cox) (hts : 0 < ts)
    (hes : 0 < es) (hQ : 0 < Q) :
    deriv (fun VG ↦ (Cox * VG + es / ts * pb - Q * ts / 2) / (Cox + es / ts)) VG = 1 / (1 + es / (ts * Cox)) := by
  have hder : HasDerivAt (fun VG ↦ (Cox * VG + es / ts * pb - Q * ts / 2) / (Cox + es / ts)) _ VG :=
    ((((hasDerivAt_id' _).const_mul Cox).add_const (es / ts * pb)).sub_const (Q * ts / 2)).div_const (Cox + es / ts)
  rw [hder.deriv]
  field_simp

/-- At fixed gate voltage, the derivative of the front surface potential with respect to the hole-sheet potential is (n − 1)/n, where n = 1 + es/(ts·Cox) is the slope factor. -/
theorem deriv_surface_potential_wrt_body_potential (VG pb Cox ts es Q : ℝ) (hVG : 0 < VG) (hpb : 0 < pb) (hCox : 0 < Cox) (hts : 0 < ts)
    (hes : 0 < es) (hQ : 0 < Q) :
    deriv (fun pb ↦ (Cox * VG + es / ts * pb - Q * ts / 2) / (Cox + es / ts)) pb = es / (ts * Cox) / (1 + es / (ts * Cox)) := by
  have hder : HasDerivAt (fun pb ↦ (Cox * VG + es / ts * pb - Q * ts / 2) / (Cox + es / ts)) _ pb :=
    ((((hasDerivAt_id' _).const_mul (es / ts)).const_add (Cox * VG)).sub_const (Q * ts / 2)).div_const (Cox + es / ts)
  rw [hder.deriv]
  field_simp

/-- For the transfer curve nn·ln jj − mm·(nn − 1)·ln(1 + jj), which gives the gate voltage in units of vt up to a constant, the derivative with respect to ln jj is nn − mm·(nn − 1)·jj/(1 + jj). This is the subthreshold swing divided by ln(10)·vt. -/
theorem reduced_swing_from_transfer_curve (nn mm jj : ℝ) (hnn : 0 < nn) (hmm : 0 < mm) (hjj : 0 < jj) :
    jj * deriv (fun jj ↦ nn * log jj - mm * (nn - 1) * log (1 + jj)) jj = nn - mm * (nn - 1) * jj / (1 + jj) := by
  have hder : HasDerivAt (fun jj ↦ nn * log jj - mm * (nn - 1) * log (1 + jj)) _ jj :=
    (((hasDerivAt_id' _).log (by positivity)).const_mul nn).fun_sub ((((hasDerivAt_id' _).const_add 1).log (by positivity)).const_mul (mm * (nn - 1)))
  rw [hder.deriv]
  field_simp

end SubthresholdSwingOfAFloatingBody
